import Mathlib

/-!
# Critical barrier thickness and electron sheet density in the surface-donor model of AlGaN/GaN

An AlGaN barrier (thickness dd, absolute permittivity ep) on GaN has interface polarisation sheet charge sg and opposite fixed surface charge. Surface donors alone supply the interface channel's electrons, of sheet density nn; qq is the elementary charge, ww the donor depth minus the conduction-band offset. Relative to the GaN conduction-band edge at the interface, the donor level is qq·dd·(sg − qq·nn)/ep − ww. If the channel is occupied, this level equals the zero-temperature Fermi energy, modelled as zero, a constant subband energy e0, or πħ²·nn/m* (effective mass m*; dz = πħ²·ep/(m*·qq²)). Without e0, the critical thickness is dc = ep·ww/(qq·sg). With strain relaxation r, aa = sg/qq = asp + (1 − r)·apz, where asp and apz are the spontaneous and full-strain piezoelectric sheet charges divided by qq. In the calibration theorem only, zz·aa, zz·bb and zz·ep are relative errors of density, thickness and permittivity, scaled by zz.
-/

open Real

namespace CriticalBarrierThicknessAndElectronSheet

/-- Inserting nn = (sg/qq)·(1 − dc/dd) makes the rise in electron potential energy across the barrier, qq·dd·(sg − qq·nn)/ep, equal to ww, so the expression for the donor level is zero. -/
theorem potential_energy_rise_equals_donor_depth_minus_offset (dd sg ep ww qq : ℝ) (hdd : 0 < dd) (hsg : 0 < sg) (hep : 0 < ep) (hww : 0 < ww)
    (hqq : 0 < qq) :
    qq * dd * (sg - qq * (sg / qq * (1 - ep * ww / (qq * sg) / dd))) / ep = ww := by
  field_simp
  ring

/-- The barrier's field energy per area, dd·(sg − qq·nn)²/(2·ep), has derivative −ww with respect to nn at nn = (sg/qq)·(1 − dc/dd). -/
theorem barrier_field_energy_derivative_in_density (dd sg ep ww qq : ℝ) (hdd : 0 < dd) (hsg : 0 < sg) (hep : 0 < ep) (hww : 0 < ww)
    (hqq : 0 < qq) :
    deriv (fun nn ↦ dd * (sg - qq * nn) ^ 2 / (2 * ep)) (sg / qq * (1 - ep * ww / (qq * sg) / dd)) = -ww := by
  have hder : HasDerivAt (fun nn ↦ dd * (sg - qq * nn) ^ 2 / (2 * ep)) _ (sg / qq * (1 - ep * ww / (qq * sg) / dd)) :=
    (((((hasDerivAt_id' _).const_mul qq).const_sub sg).fun_pow 2).const_mul dd).div_const (2 * ep)
  rw [hder.deriv]
  grind

/-- The density expression for zero Fermi energy, (sg/qq)·(1 − dc/dd), is a straight line in 1/dd with intercept sg/qq and slope −ep·ww/qq². -/
theorem sheet_density_linear_in_inverse_thickness (dd sg ep ww qq : ℝ) (hdd : 0 < dd) (hsg : 0 < sg) (hep : 0 < ep) (hww : 0 < ww)
    (hqq : 0 < qq) :
    sg / qq * (1 - ep * ww / (qq * sg) / dd) = sg / qq - ep * ww / qq ^ 2 / dd := by
  field_simp

/-- The calibration factor (1 + zz·aa)·(1 + zz·bb)/(1 + zz·ep), which multiplies the inferred ww, has derivative aa + bb − ep with respect to zz at zz = 0. To first order, the relative errors of density and thickness add and that of the permittivity subtracts. -/
theorem first_order_calibration_error_of_inferred_energy (ep aa bb : ℝ) (hep : 0 < ep) (haa : 0 < aa) (hbb : 0 < bb) (hne : 1 + 0 * ep ≠ 0) :
    deriv (fun zz ↦ (1 + zz * aa) * (1 + zz * bb) / (1 + zz * ep)) 0 = aa + bb - ep := by
  have hder : HasDerivAt (fun zz ↦ (1 + zz * aa) * (1 + zz * bb) / (1 + zz * ep)) _ 0 :=
    ((((hasDerivAt_id' _).mul_const aa).const_add 1).fun_mul (((hasDerivAt_id' _).mul_const bb).const_add 1)).fun_div (((hasDerivAt_id' _).mul_const ep).const_add 1) (by positivity)
  rw [hder.deriv]
  ring

/-- The degree of relaxation r = 1 − (aa − asp)/apz has derivative −1/apz with respect to the total polarisation charge number density aa. -/
theorem relaxation_derivative_in_total_polarisation (aa asp apz : ℝ) (haa : 0 < aa) (hasp : 0 < asp) (hapz : 0 < apz) :
    deriv (fun aa ↦ 1 - (aa - asp) / apz) aa = (-1) / apz := by
  have hder : HasDerivAt (fun aa ↦ 1 - (aa - asp) / apz) _ aa :=
    (((hasDerivAt_id' _).sub_const asp).div_const apz).const_sub 1
  rw [hder.deriv]
  ring

/-- At fixed aa and apz, the degree of relaxation r = 1 − (aa − asp)/apz has derivative 1/apz with respect to the spontaneous part asp. -/
theorem relaxation_derivative_in_spontaneous_part (aa asp apz : ℝ) (haa : 0 < aa) (hasp : 0 < asp) (hapz : 0 < apz) :
    deriv (fun asp ↦ 1 - (aa - asp) / apz) asp = 1 / apz := by
  have hder : HasDerivAt (fun asp ↦ 1 - (aa - asp) / apz) _ asp :=
    (((hasDerivAt_id' _).const_sub aa).div_const apz).const_sub 1
  rw [hder.deriv]
  ring

/-- At fixed aa and asp, the degree of relaxation r = 1 − (aa − asp)/apz has derivative (1 − r)/apz with respect to the full-strain piezoelectric part apz. -/
theorem relaxation_derivative_in_piezoelectric_part (aa asp apz : ℝ) (haa : 0 < aa) (hasp : 0 < asp) (hapz : 0 < apz) :
    deriv (fun apz ↦ 1 - (aa - asp) / apz) apz = (1 - (1 - (aa - asp) / apz)) / apz := by
  have hder : HasDerivAt (fun apz ↦ 1 - (aa - asp) / apz) _ apz :=
    ((hasDerivAt_const _ (aa - asp)).fun_div (hasDerivAt_id' _) (by positivity)).const_sub 1
  rw [hder.deriv]
  ring

/-- The density expression with band filling, aa·(dd − dc)/(dd + dz), is a straight line in 1/(dd + dz) with intercept aa and slope −aa·(dc + dz). -/
theorem band_filling_density_linear_in_inverse_shifted_thickness (dd aa dz dc : ℝ) (hdd : 0 < dd) (haa : 0 < aa) (hdz : 0 < dz) (hdc : 0 < dc) :
    aa * (dd - dc) / (dd + dz) = aa - aa * (dc + dz) / (dd + dz) := by
  field_simp
  ring

/-- Inserting nn = sg/qq − ep·(ww + e0)/(qq²·dd) into the expression for the donor level, qq·dd·(sg − qq·nn)/ep − ww, gives the subband energy e0. -/
theorem shifted_density_expression_solves_subband_balance (dd sg ep ww qq e0 : ℝ) (hdd : 0 < dd) (hsg : 0 < sg) (hep : 0 < ep) (hww : 0 < ww)
    (hqq : 0 < qq) (he0 : 0 < e0) :
    qq * dd * (sg - qq * (sg / qq - ep * (ww + e0) / (qq ^ 2 * dd))) / ep - ww = e0 := by
  field_simp
  ring

end CriticalBarrierThicknessAndElectronSheet
